import Mathlib

/-!
# Current density and resistance of a tapered via

A round via consists of a thin barrier disc of radius r1 and, on top of it, a fill metal with a straight, insulating sidewall. The fill has height H, resistivity rho, radius r1 at its foot and r2 at its top. At height z above the foot its radius is r1 + sl·z, where sl is the slope of the wall (change of radius per height), and x is the distance from the axis.

For unit upward current, the fill is given the axial current density 1/(π(r1 + sl·z)²) and the radial one sl·x/(r1 + sl·z) times the axial one.

For a gentle taper, the resistance of the via is taken as rho·H/(π·r1·r2) + k/(π·r1²). The first term belongs to the fill, the second to the barrier with its two faces. Here k is the barrier's resistivity times its thickness, plus the specific resistances (resistance times area) of both faces.
-/

open Real

namespace CurrentDensityAndResistanceOfA

/-- In a fill that widens upward, the radial part of the divergence of the given current density is the negative of the axial part, so the divergence is zero away from the axis. -/
theorem tapered_fill_current_density_divergence_free (z r1 sl x : ℝ) (hz : 0 < z) (hr1 : 0 < r1) (hsl : 0 < sl) (hx : 0 < x) :
    deriv (fun x ↦ x * (sl * x / (r1 + sl * z) * (1 / (π * (r1 + sl * z) ^ 2)))) x / x = -deriv (fun z ↦ 1 / (π * (r1 + sl * z) ^ 2)) z := by
  have hder1 : HasDerivAt (fun x ↦ x * (sl * x / (r1 + sl * z) * (1 / (π * (r1 + sl * z) ^ 2)))) _ x :=
    (hasDerivAt_id' _).fun_mul ((((hasDerivAt_id' _).const_mul sl).div_const (r1 + sl * z)).mul_const (1 / (π * (r1 + sl * z) ^ 2)))
  have hder2 : HasDerivAt (fun z ↦ 1 / (π * (r1 + sl * z) ^ 2)) _ z :=
    (hasDerivAt_const _ 1).fun_div (((((hasDerivAt_id' _).const_mul sl).const_add r1).fun_pow 2).const_mul π) (by positivity)
  rw [hder1.deriv, hder2.deriv]
  field_simp
  ring

/-- The derivative of the via resistance with respect to the foot radius r1, at fixed H, r2, rho and k, times r1 equals minus the sum of the fill term and twice the barrier term. -/
theorem via_resistance_sensitivity_to_foot_radius (H r1 r2 rho k : ℝ) (hH : 0 < H) (hr1 : 0 < r1) (hr2 : 0 < r2) (hrho : 0 < rho)
    (hk : 0 < k) :
    r1 * deriv (fun r1 ↦ rho * H / (π * r1 * r2) + k / (π * r1 ^ 2)) r1 = -(rho * H / (π * r1 * r2) + 2 * k / (π * r1 ^ 2)) := by
  have hder : HasDerivAt (fun r1 ↦ rho * H / (π * r1 * r2) + k / (π * r1 ^ 2)) _ r1 :=
    ((hasDerivAt_const _ (rho * H)).fun_div (((hasDerivAt_id' _).const_mul π).mul_const r2) (by positivity)).fun_add ((hasDerivAt_const _ k).fun_div (((hasDerivAt_id' _).fun_pow 2).const_mul π) (by positivity))
  rw [hder.deriv]
  field_simp
  ring

end CurrentDensityAndResistanceOfA
